import Mathlib

/-!
# Pressure shift of the temperature of a dissociating adiabatic flame

An adiabatic, constant-pressure flame with fixed feed has ideal-gas products in equilibrium under AB ⇌ A+B or A₂ ⇌ 2A. Quantities are per mole of initially undissociated molecules. The dissociated fraction is a (aeq when solved from k = lam·a²·p/(1−a²)); k is the equilibrium constant, p the pressure over standard pressure, lam 1 for AB and 4 for A₂.

Ts is the temperature, Rs the gas constant, Ds the dissociation enthalpy at Ts, Cs the frozen (fixed-composition) heat capacity, bs = a(1−a²)/2, Crs = Ds²·bs/(Rs·Ts²) the reactive heat capacity, and ths = Rs·Ts²/Ds. Enthalpy conservation gives the flame-temperature slope dTs/d(ln p) as sgs = Ds·bs/(Cs+Crs), assumed here.

In the van 't Hoff theorem, the heat-capacity change on dissociation is u+v·Ts, the standard dissociation entropy is w+u·ln(Ts)+v·Ts, and the dissociation enthalpy is Dv = Ds+u·Ts+v·Ts²/2, so Ds is there only its constant term.
-/

open Real

namespace PressureShiftOfTheTemperatureOf

/-- For AB ⇌ A + B, with mole fraction a/(1+a) for each fragment and (1−a)/(1+a) for AB, the quotient x_A·x_B/x_AB equals a²/(1−a²). -/
theorem mole_fraction_quotient_heteronuclear (a : ℝ) (ha : 0 < a) (hne : (1 - a) / (1 + a) ≠ 0) (hne1 : 1 - a ^ 2 ≠ 0) :
    (a / (1 + a)) ^ 2 / ((1 - a) / (1 + a)) = a ^ 2 / (1 - a ^ 2) := by
  grind

/-- For A₂ ⇌ 2A, with mole fraction 2a/(1+a) for A and (1−a)/(1+a) for A₂, the quotient x_A²/x_A₂ equals 4a²/(1−a²). -/
theorem mole_fraction_quotient_homonuclear (a : ℝ) (ha : 0 < a) (hne : (1 - a) / (1 + a) ≠ 0) (hne1 : 1 - a ^ 2 ≠ 0) :
    (2 * a / (1 + a)) ^ 2 / ((1 - a) / (1 + a)) = 4 * a ^ 2 / (1 - a ^ 2) := by
  grind

/-- For a heat-capacity change u + v·Ts, with the constants Ds, u, v and w positive, the temperature derivative of ln k = −Dv/(Rs·Ts) + (w + u·ln Ts + v·Ts)/Rs is Dv/(Rs·Ts²), where Dv is the dissociation enthalpy at the temperature Ts itself. -/
theorem van_t_hoff_with_linear_heat_capacity_change (Ts Ds Rs u v w Dv : ℝ) (hTs : 0 < Ts) (hDs : 0 < Ds) (hRs : 0 < Rs) (hu : 0 < u)
    (hv : 0 < v) (hw : 0 < w) (eDv : Dv = Ds + u * Ts + v * Ts ^ 2 / 2) :
    deriv (fun Ts ↦ (-(Ds + u * Ts + v * Ts ^ 2 / 2)) / (Rs * Ts) + (w + u * log Ts + v * Ts) / Rs) Ts = Dv / (Rs * Ts ^ 2) := by
  subst eDv
  have hder : HasDerivAt (fun Ts ↦ (-(Ds + u * Ts + v * Ts ^ 2 / 2)) / (Rs * Ts) + (w + u * log Ts + v * Ts) / Rs) _ Ts :=
    (((((hasDerivAt_id' _).const_mul u).const_add Ds).fun_add ((((hasDerivAt_id' _).fun_pow 2).const_mul v).div_const 2)).fun_neg.fun_div ((hasDerivAt_id' _).const_mul Rs) (by positivity)).fun_add ((((((hasDerivAt_id' _).log (by positivity)).const_mul u).const_add w).fun_add ((hasDerivAt_id' _).const_mul v)).div_const Rs)
  rw [hder.deriv]
  field_simp
  ring

/-- At fixed equilibrium constant k, the dissociated fraction aeq = √(k/(k + lam·p)) has the logarithmic pressure derivative p·d(aeq)/dp = −aeq(1−aeq²)/2. -/
theorem isothermal_pressure_response_of_dissociated_fraction (p k lam aeq : ℝ) (hp : 0 < p) (hk : 0 < k) (hlam : 0 < lam)
    (eaeq : aeq = √(k / (k + lam * p))) :
    p * deriv (fun p ↦ √(k / (k + lam * p))) p = (-aeq) * (1 - aeq ^ 2) / 2 := by
  subst eaeq
  have hder : HasDerivAt (fun p ↦ √(k / (k + lam * p))) _ p :=
    ((hasDerivAt_const _ k).fun_div (((hasDerivAt_id' _).const_mul lam).const_add k) (by positivity)).sqrt (by positivity)
  rw [hder.deriv]
  grind

/-- The reciprocal of the slope sgs = Ds·bs/(Cs + Crs) is the sum of Cs/(Ds·bs) and Ds/(Rs·Ts²). -/
theorem reciprocal_of_flame_temperature_slope (Ts Ds Cs Rs bs Crs sgs : ℝ) (hTs : 0 < Ts) (hDs : 0 < Ds) (hCs : 0 < Cs) (hRs : 0 < Rs)
    (hbs : 0 < bs) (eCrs : Crs = Ds ^ 2 * bs / (Rs * Ts ^ 2))
    (esgs : sgs = Ds * bs / (Cs + Crs)) :
    1 / sgs = Cs / (Ds * bs) + Ds / (Rs * Ts ^ 2) := by
  subst esgs eCrs
  field_simp

/-- At bs = 1/(3√3), the slope expression Ds·bs/(Cs + Ds²·bs/(Rs·Ts²)) equals ths/(1 + 3√3·Cs·Rs·Ts²/Ds²). -/
theorem slope_at_b_equal_one_over_three_sqrt_three (Ts Ds Cs Rs ths : ℝ) (hTs : 0 < Ts) (hDs : 0 < Ds) (hCs : 0 < Cs) (hRs : 0 < Rs)
    (eths : ths = Rs * Ts ^ 2 / Ds) :
    Ds * (1 / (3 * √3)) / (Cs + Ds ^ 2 * (1 / (3 * √3)) / (Rs * Ts ^ 2)) = ths / (1 + 3 * √3 * Cs * Rs * Ts ^ 2 / Ds ^ 2) := by
  subst eths
  field_simp
  ring

end PressureShiftOfTheTemperatureOf
